import Mathlib

/-!
# Nitrogen balance between martensite and austenite across an immobile interface

Martensite and austenite hold fixed fractions p and q of the iron atoms. Only nitrogen crosses the interface, no nitride forms, and temperature T and pressure are constant. At equilibrium nitrogen has the same chemical potential μ in both phases. Contents y are N/Fe atomic ratios. In a Henrian phase, μ/(k_BT) is a constant plus ln y; beyond this, the terms linear in y have coefficients bg (austenite) and ba (martensite).

k is the Henrian ratio of austenite to martensite content, and Ys the Henrian austenite content. ds and das are the first-order relative changes of the austenite and martensite contents from their Henrian values. In the first two theorems c is the mean content. In the third, x is the austenite content and c is w/(k_BT), for a repulsion term wx in μ, with random mixing on one interstitial site per iron atom.
-/

open Real

namespace NitrogenBalanceBetweenMartensiteAndAustenite

/-- The Henrian nitrogen contents of austenite and martensite, weighted by the phases' iron fractions, add up to the mean content. -/
theorem henrian_contents_satisfy_nitrogen_balance (p q k c Ys : ℝ) (hp : 0 < p) (hq : 0 < q) (hk : 0 < k) (hc : 0 < c)
    (eYs : Ys = c / (q + p / k)) :
    q * Ys + p * Ys / k = c := by
  subst eYs
  field_simp

/-- With the given first-order relative changes of the two contents, the nitrogen gained by one phase equals the nitrogen lost by the other. -/
theorem first_order_changes_conserve_nitrogen (p q k c bg ba ds das : ℝ) (hp : 0 < p) (hq : 0 < q) (hk : 0 < k) (hc : 0 < c)
    (hbg : 0 < bg) (hba : 0 < ba) (eds : ds = (-p) * c * (k * bg - ba) / (p + k * q) ^ 2)
    (edas : das = (-k) * q / p * ds) :
    q * ds + p / k * das = 0 := by
  subst edas eds
  field_simp
  ring

/-- For austenite with site exclusion and repulsion, the non-Henrian part of μ/(k_BT) has the derivative 1 + w/(k_BT) with respect to the nitrogen content at zero content. -/
theorem deriv_non_henrian_term_at_zero (c : ℝ) (hc : 0 < c) :
    deriv (fun x ↦ (-log (1 - x)) + c * x) 0 = 1 + c := by
  have hder : HasDerivAt (fun x ↦ (-log (1 - x)) + c * x) _ 0 :=
    (((hasDerivAt_id' _).const_sub 1).log (by positivity)).fun_neg.fun_add ((hasDerivAt_id' _).const_mul c)
  rw [hder.deriv]
  ring

end NitrogenBalanceBetweenMartensiteAndAustenite
